import Mathlib

/-!
# Screening in a shell model of ion pairing in the mean spherical approximation

Hard-sphere ions of diameter d and charges ±ze are free or bound in neutral contact pairs. Each carries a concentric charged shell of radius d/2 + 1/(2Γ), with Γ the screening parameter. Here x = Γd and b = z²ℓ_B/d, with ℓ_B the Bjerrum length; energies are in units of k_BT. The model's screening energies, taken as given, are en1 = −bx/(1+x) for a free ion and en2 = −bx²/(1+x)² for a pair; Wx is the screening cost of binding. Screening is assumed to cost Cc·Γ³ per volume, with Cc a pure number. Free point ions then have the electrostatic free energy density −kk²Γ/(4π) + Cc·Γ³, where kk is the Debye parameter κ_D. In the screening equation of the mean spherical approximation (MSA) without pairing, 4x²(1+x)² = kk², kk instead means κ_D·d.
-/

open Real

namespace ScreeningInAShellModelOf

/-- The screening energy of a contact pair minus that of two free ions is Wx = bx(2+x)/(1+x)². -/
theorem screening_energy_cost_of_pairing (x b Wx en1 en2 : ℝ) (hx : 0 < x) (hb : 0 < b) (eWx : Wx = b * x * (2 + x) / (1 + x) ^ 2)
    (een1 : en1 = (-b) * x / (1 + x)) (een2 : en2 = (-b) * x ^ 2 / (1 + x) ^ 2) :
    en2 - 2 * en1 = Wx := by
  subst een2 een1 eWx
  field_simp
  ring

/-- At Γ = κ_D/√(12π·Cc), the electrostatic free energy density of free point ions equals −κ_D³/(6π√(12π·Cc)). -/
theorem point_ion_free_energy_value (kk Cc : ℝ) (hkk : 0 < kk) (hCc : 0 < Cc) :
    (-kk ^ 2) * (kk / √(12 * π * Cc)) / (4 * π) + Cc * (kk / √(12 * π * Cc)) ^ 3 = (-kk ^ 3) / (6 * π * √(12 * π * Cc)) := by
  field_simp
  rw [Real.sq_sqrt (by positivity)]
  ring

/-- For Cc = 1/(3π), the free energy density −κ_D³/(6π√(12π·Cc)) equals the Debye–Hückel limiting value −κ_D³/(12π). -/
theorem screening_cost_coefficient_gives_debye_huckel_law (kk : ℝ) (hkk : 0 < kk) :
    (-kk ^ 3) / (6 * π * √(12 * π * (1 / (3 * π)))) = (-kk ^ 3) / (12 * π) := by
  field_simp
  ring

/-- The reduced screening parameter x = (√(1 + 2κ_D·d) − 1)/2 satisfies the MSA equation without pairing, 4x²(1+x)² = (κ_D·d)². -/
theorem root_of_unpaired_msa_equation (kk : ℝ) (hkk : 0 < kk) :
    4 * ((√(1 + 2 * kk) - 1) / 2) ^ 2 * (1 + (√(1 + 2 * kk) - 1) / 2) ^ 2 = kk ^ 2 := by
  grind

/-- At fixed b, the derivative of the screening cost of binding, bx(2+x)/(1+x)², with respect to x is 2b/(1+x)³. -/
theorem derivative_of_pairing_cost_in_screening_parameter (x b : ℝ) (hx : 0 < x) (hb : 0 < b) :
    deriv (fun x ↦ b * x * (2 + x) / (1 + x) ^ 2) x = 2 * b / (1 + x) ^ 3 := by
  have hder : HasDerivAt (fun x ↦ b * x * (2 + x) / (1 + x) ^ 2) _ x :=
    (((hasDerivAt_id' _).const_mul b).fun_mul ((hasDerivAt_id' _).const_add 2)).fun_div (((hasDerivAt_id' _).const_add 1).fun_pow 2) (by positivity)
  rw [hder.deriv]
  field_simp
  ring

end ScreeningInAShellModelOf
